import Mathlib

/-!
# Heat balance of a chip with exponential leakage

A chip has uniform temperature, constant heat capacity C and constant thermal resistance R to a fixed ambient. It dissipates a temperature-independent switching power P_d and a leakage power P₀·exp(b·u), where u is the rise above ambient and b, P₀ > 0. The heat balance is C·du/dt = P_d + P₀·exp(b·u) − u/R.

In the theorems, y = b·(u − R·P_d) is the dimensionless excess over the leakage-free rise, and zs = b·R·P₀·exp(b·R·P_d) is the dimensionless leakage parameter. The balance becomes R·C·dy/dt = zs·exp(y) − y; its right side is the dimensionless heating rate. Steady states satisfy y·exp(−y) = zs and exist only for zs ≤ 1/e, the runaway limit. Beyond this limit, es = ln(e·zs) > 0 measures the excess of zs. With x = y − 1, the heating rate reads exp(es + x) − 1 − x.
-/

open Real

namespace HeatBalanceOfAChipWith

/-- For y > 0 and zs > 0, the dimensionless heating rate zs·exp(y) − y equals exp(y) times the difference zs − y·exp(−y). -/
theorem heating_rate_factorization (y zs : ℝ) (hy : 0 < y) (hzs : 0 < zs) :
    exp y * (zs - y * exp (-y)) = zs * exp y - y := by
  simp only [Real.exp_add, Real.exp_sub, Real.exp_neg]
  field_simp

/-- For y > 0, the function y·exp(−y) in the steady-state condition has the derivative (1 − y)·exp(−y) with respect to y. -/
theorem steady_state_function_derivative (y : ℝ) (hy : 0 < y) :
    deriv (fun y ↦ y * exp (-y)) y = (1 - y) * exp (-y) := by
  have hder : HasDerivAt (fun y ↦ y * exp (-y)) _ y :=
    (hasDerivAt_id' _).fun_mul (hasDerivAt_id' _).fun_neg.exp
  rw [hder.deriv]
  ring

/-- Beyond the runaway limit (es > 0), the dimensionless heating rate exp(es + x) − 1 − x is the sum of (exp(es) − 1)·exp(x) and exp(x) − 1 − x. -/
theorem heating_rate_decomposition_beyond_runaway_limit (es x : ℝ) (hes : 0 < es) :
    (exp es - 1) * exp x + (exp x - 1 - x) = exp (es + x) - 1 - x := by
  simp only [Real.exp_add, Real.exp_sub, Real.exp_neg]
  field_simp
  ring

end HeatBalanceOfAChipWith
